import Mathlib

/-!
# Elastic energy of a compliant amplifier loaded by a spring across a gap

A linear, lossless compliant stage has input compliance a11, output compliance a22 and cross compliance a12. Its output crosses a gap g1 and then bends a linear load spring of stiffness kl, which is fixed to ground at its far end and unstressed at first touch. The formulas are those for the closed contact. f1 and f2 are the forces exerted on the stage at input and output, positive along the displacements there. v2 = a12·f1 + a22·f2 is the output displacement, positive towards the contact. Etot is the elastic energy of the stage, (a11·f1² + 2·a12·f1·f2 + a22·f2²)/2, plus that of the spring, kl·(v2 − g1)²/2. The compliances, kl, f1 and g1 are positive.
-/

open Real

namespace ElasticEnergyOfACompliantAmplifier

/-- The output force f2 = −kl·(a12·f1 − g1)/(1 + kl·a22) satisfies the load law of the spring behind the gap: it equals −kl times the spring deflection v2 − g1. -/
theorem output_force_eq_neg_stiffness_mul_spring_deflection (a12 a22 kl f1 g1 f2 v2 : ℝ) (ha12 : 0 < a12) (ha22 : 0 < a22) (hkl : 0 < kl)
    (hf1 : 0 < f1) (hg1 : 0 < g1) (ef2 : f2 = (-kl) * (a12 * f1 - g1) / (1 + kl * a22))
    (ev2 : v2 = a12 * f1 + a22 * f2) :
    f2 = (-kl) * (v2 - g1) := by
  subst ev2 ef2
  field_simp
  ring

/-- With the output force f2 = −kl·(a12·f1 − g1)/(1 + kl·a22), the elastic energy of stage and spring together is (a11·f1²/2)·[1 − q·κ/(1 + κ)·(1 − γ²)]. Here q = a12²/(a11·a22), κ = kl·a22, and γ = g1/(a12·f1) is the gap divided by the output stroke that f1 would produce without a load. -/
theorem total_elastic_energy_of_stage_and_spring_with_gap (a11 a12 a22 kl f1 g1 f2 v2 Etot : ℝ) (ha11 : 0 < a11) (ha12 : 0 < a12) (ha22 : 0 < a22)
    (hkl : 0 < kl) (hf1 : 0 < f1) (hg1 : 0 < g1)
    (ef2 : f2 = (-kl) * (a12 * f1 - g1) / (1 + kl * a22)) (ev2 : v2 = a12 * f1 + a22 * f2)
    (eEtot : Etot = (a11 * f1 ^ 2 + 2 * a12 * f1 * f2 + a22 * f2 ^ 2) / 2 + kl * (v2 - g1) ^ 2 / 2) :
    Etot = a11 * f1 ^ 2 / 2 * (1 - a12 ^ 2 / (a11 * a22) * kl * a22 / (1 + kl * a22) * (1 - (g1 / (a12 * f1)) ^ 2)) := by
  subst eEtot ev2 ef2
  field_simp
  ring

end ElasticEnergyOfACompliantAmplifier
